import Mathlib

/-!
# Response of the single-photon efficiency bound to the loss rates of a cavity

A three-level colour centre, such as SiV or SnV in diamond, emits one photon through a cavity mode into a waveguide. The model assumes the rotating-wave and Markov approximations, no thermal excitation, no pure dephasing and no re-excitation. Its efficiency is bounded by η₀ = (κ_ex/κ)·C/(1 + C), with κ = κ_ex + κ_in and cooperativity C = 4g²/(κγ); this formula is taken as given.

In the theorems, a = κ_ex is the cavity energy decay rate into the waveguide, b = κ_in the internal energy loss rate, G = g the centre–cavity coupling, and y = γ the excited-state population decay rate through all other channels. All are positive. Thus C = 4G²/((a + b)y). The logarithm's argument, a/((a + b)(4G² + (a + b)y)), is η₀/(4G²). At fixed G, its logarithmic derivatives in a and b equal those of η₀.
-/

open Real

namespace ResponseOfTheSinglePhotonEfficiency

/-- At fixed κ_ex, g and γ, the logarithmic slope of η₀/(4g²), and so of η₀, with respect to the internal loss rate is ∂ln η₀/∂ln κ_in = −(κ_in/κ)·(1 + 1/(1 + C)). -/
theorem log_slope_of_efficiency_bound_in_internal_loss (y G a b : ℝ) (hy : 0 < y) (hG : 0 < G) (ha : 0 < a) (hb : 0 < b) :
    b * deriv (fun b ↦ log (a / ((a + b) * (4 * G ^ 2 + (a + b) * y)))) b = (-b) / (a + b) * (1 + 1 / (1 + 4 * G ^ 2 / ((a + b) * y))) := by
  have hder : HasDerivAt (fun b ↦ log (a / ((a + b) * (4 * G ^ 2 + (a + b) * y)))) _ b :=
    ((hasDerivAt_const _ a).fun_div (((hasDerivAt_id' _).const_add a).fun_mul ((((hasDerivAt_id' _).const_add a).mul_const y).const_add (4 * G ^ 2))) (by positivity)).log (by positivity)
  rw [hder.deriv]
  field_simp
  ring

/-- At fixed κ_in, g and γ, the logarithmic slope of η₀/(4g²), and so of η₀, with respect to the output coupling rate is ∂ln η₀/∂ln κ_ex = κ_in/κ − (κ_ex/κ)/(1 + C). -/
theorem log_slope_of_efficiency_bound_in_output_coupling (y G a b : ℝ) (hy : 0 < y) (hG : 0 < G) (ha : 0 < a) (hb : 0 < b) :
    a * deriv (fun a ↦ log (a / ((a + b) * (4 * G ^ 2 + (a + b) * y)))) a = b / (a + b) - a / (a + b) / (1 + 4 * G ^ 2 / ((a + b) * y)) := by
  have hder : HasDerivAt (fun a ↦ log (a / ((a + b) * (4 * G ^ 2 + (a + b) * y)))) _ a :=
    ((hasDerivAt_id' _).fun_div (((hasDerivAt_id' _).add_const b).fun_mul ((((hasDerivAt_id' _).add_const b).mul_const y).const_add (4 * G ^ 2))) (by positivity)).log (by positivity)
  rw [hder.deriv]
  field_simp
  ring

end ResponseOfTheSinglePhotonEfficiency
